import Mathlib

/-!
# Elastic constants and radial stress in a long cylindrical part with misfit strain

A long, circularly symmetric part, such as a via, its liner or the surrounding matrix, is linearly elastic and isotropic. It has a uniform stress-free strain, and its total axial strain is zero.

Y is Young's modulus and nu Poisson's ratio; lay and muy are the Lamé constants λ and μ expressed through them. In the stress theorem the Lamé constants are called la and mu, r is the distance from the axis, u = A·r + B/r is the radial displacement with positive coefficients A and B, es is the stress-free strain (positive here), and sr is the radial stress, positive in tension. Hooke's law is a premise: sr = (la + 2·mu)·du/dr + la·u/r − (3·la + 2·mu)·es.
-/

open Real

namespace ElasticConstantsAndRadialStressIn

/-- The radial compliance of a solid cylinder at fixed axial strain, 1/(2(λ + μ)), equals (1 + ν)(1 − 2ν)/Y. -/
theorem radial_compliance_of_solid_cylinder (Y nu lay muy : ℝ) (hY : 0 < Y) (hnu : 0 < nu) (hne : (1 + nu) * (1 - 2 * nu) ≠ 0)
    (hne1 : 2 * (lay + muy) ≠ 0) (elay : lay = Y * nu / ((1 + nu) * (1 - 2 * nu)))
    (emuy : muy = Y / (2 * (1 + nu))) :
    1 / (2 * (lay + muy)) = (1 + nu) * (1 - 2 * nu) / Y := by
  subst emuy elay
  grind

/-- The factor (3λ + 2μ)/(2(λ + μ)), by which the stress-free strain is multiplied to give the radial strain of a solid cylinder with no radial load and zero total axial strain, equals 1 + ν. -/
theorem radial_expansion_factor_with_blocked_axial_strain (Y nu lay muy : ℝ) (hY : 0 < Y) (hnu : 0 < nu) (hne : (1 + nu) * (1 - 2 * nu) ≠ 0)
    (hne1 : 2 * (lay + muy) ≠ 0) (elay : lay = Y * nu / ((1 + nu) * (1 - 2 * nu)))
    (emuy : muy = Y / (2 * (1 + nu))) :
    (3 * lay + 2 * muy) / (2 * (lay + muy)) = 1 + nu := by
  subst emuy elay
  grind

/-- The modulus for strain in one direction only, λ + 2μ, equals Y(1 − ν)/((1 + ν)(1 − 2ν)). -/
theorem uniaxial_strain_modulus_from_young_and_poisson (Y nu lay muy : ℝ) (hY : 0 < Y) (hnu : 0 < nu) (hne : (1 + nu) * (1 - 2 * nu) ≠ 0)
    (elay : lay = Y * nu / ((1 + nu) * (1 - 2 * nu))) (emuy : muy = Y / (2 * (1 + nu))) :
    lay + 2 * muy = Y * (1 - nu) / ((1 + nu) * (1 - 2 * nu)) := by
  subst emuy elay
  grind

/-- For the radial displacement A·r + B/r, Hooke's law gives the radial stress 2(λ + μ)A − 2μB/r² − (3λ + 2μ)·es. -/
theorem radial_stress_of_axisymmetric_displacement (r A B la mu es u sr : ℝ) (hr : 0 < r) (hA : 0 < A) (hB : 0 < B) (hla : 0 < la)
    (hmu : 0 < mu) (hes : 0 < es) (eu : u = A * r + B / r)
    (esr : sr = (la + 2 * mu) * deriv (fun r ↦ A * r + B / r) r + la * u / r - (3 * la + 2 * mu) * es) :
    sr = 2 * (la + mu) * A - 2 * mu * B / r ^ 2 - (3 * la + 2 * mu) * es := by
  subst esr eu
  have hder : HasDerivAt (fun r ↦ A * r + B / r) _ r :=
    ((hasDerivAt_id' _).const_mul A).fun_add ((hasDerivAt_const _ B).fun_div (hasDerivAt_id' _) (by positivity))
  rw [hder.deriv]
  field_simp
  ring

/-- The ratio of the misfit coefficient 3λ + 2μ in Hooke's law to the uniaxial-strain modulus λ + 2μ equals (1 + ν)/(1 − ν). -/
theorem misfit_stress_coefficient_over_uniaxial_strain_modulus (Y nu lay muy : ℝ) (hY : 0 < Y) (hnu : 0 < nu) (hne : (1 + nu) * (1 - 2 * nu) ≠ 0)
    (hne1 : lay + 2 * muy ≠ 0) (hne2 : 1 - nu ≠ 0)
    (elay : lay = Y * nu / ((1 + nu) * (1 - 2 * nu))) (emuy : muy = Y / (2 * (1 + nu))) :
    (3 * lay + 2 * muy) / (lay + 2 * muy) = (1 + nu) / (1 - nu) := by
  subst emuy elay
  grind

end ElasticConstantsAndRadialStressIn
